import Mathlib

/-!
# Two passes of zone refining: the correct second-pass profile and one with a misplaced feed

A molten zone passes twice along a rod of uniform initial solute concentration. The melt is well mixed, solute does not diffuse in the solid, and the solid freezes with k times the melt concentration (k constant). y is the distance of the freezing face from the rod's head in zone lengths; concentrations are divided by the initial one. c1 is the first-pass profile. head is the second-pass concentration at y = 0: k times the mean of c1 over the first zone length. c2 is the correct second-pass profile, valid up to two zone lengths from the tail, with the melt fed by c1 at y + 1. cw is a wrong profile, which takes the feed at y instead. Del is the error c2 − cw. trial is a profile with free constants a and b. Derivatives are with respect to y.
-/

open Real

namespace TwoPassesOfZoneRefiningThe

/-- For y > 0, the first-pass profile c1 = 1 − (1 − k)e^(−ky) satisfies the solute balance (1/k) dc1/dy = 1 − c1. -/
theorem first_pass_profile_satisfies_solute_balance (k y c1 : ℝ) (hk : 0 < k) (hy : 0 < y) (ec1 : c1 = 1 - (1 - k) * exp ((-k) * y)) :
    deriv (fun y ↦ 1 - (1 - k) * exp ((-k) * y)) y / k = 1 - c1 := by
  subst ec1
  have hder : HasDerivAt (fun y ↦ 1 - (1 - k) * exp ((-k) * y)) _ y :=
    (((hasDerivAt_id' _).const_mul (-k)).exp.const_mul (1 - k)).const_sub 1
  rw [hder.deriv]
  field_simp
  ring

/-- At y = 0 the first-pass profile has the value k. -/
theorem first_pass_profile_at_head_eq_k (k : ℝ) (hk : 0 < k) :
    1 - (1 - k) * exp ((-k) * 0) = k := by
  norm_num

/-- The second-pass head concentration 1 − (1 − k)(2 − e^(−k)) can also be written as k − (1 − k)(1 − e^(−k)). -/
theorem second_pass_head_value_two_forms (k head : ℝ) (hk : 0 < k) (ehead : head = 1 - (1 - k) * (2 - exp (-k))) :
    head = k - (1 - k) * (1 - exp (-k)) := by
  subst ehead
  ring

/-- For positive a, b and y, the profile trial = 1 − (1 − k)e^(−ky)(a + bky) satisfies d(trial)/dy + k·trial = k − (1 − k)e^(−ky)bk. -/
theorem trial_profile_derivative_identity (k y a b trial : ℝ) (hk : 0 < k) (hy : 0 < y) (ha : 0 < a) (hb : 0 < b)
    (etrial : trial = 1 - (1 - k) * exp ((-k) * y) * (a + b * k * y)) :
    deriv (fun y ↦ 1 - (1 - k) * exp ((-k) * y) * (a + b * k * y)) y + k * trial = k - (1 - k) * exp ((-k) * y) * b * k := by
  subst etrial
  have hder : HasDerivAt (fun y ↦ 1 - (1 - k) * exp ((-k) * y) * (a + b * k * y)) _ y :=
    ((((hasDerivAt_id' _).const_mul (-k)).exp.const_mul (1 - k)).fun_mul (((hasDerivAt_id' _).const_mul (b * k)).const_add a)).const_sub 1
  rw [hder.deriv]
  ring

/-- For y > 0, the wrong profile cw = 1 − (1 − k)e^(−ky)(2 − e^(−k) + ky) satisfies the faulty balance (1/k) dcw/dy = c1 − cw, in which the feed c1 is taken at the freezing face y. -/
theorem wrong_profile_satisfies_balance_with_misplaced_feed (k y c1 cw : ℝ) (hk : 0 < k) (hy : 0 < y) (ec1 : c1 = 1 - (1 - k) * exp ((-k) * y))
    (ecw : cw = 1 - (1 - k) * exp ((-k) * y) * (2 - exp (-k) + k * y)) :
    deriv (fun y ↦ 1 - (1 - k) * exp ((-k) * y) * (2 - exp (-k) + k * y)) y / k = c1 - cw := by
  subst ecw ec1
  have hder : HasDerivAt (fun y ↦ 1 - (1 - k) * exp ((-k) * y) * (2 - exp (-k) + k * y)) _ y :=
    ((((hasDerivAt_id' _).const_mul (-k)).exp.const_mul (1 - k)).fun_mul (((hasDerivAt_id' _).const_mul k).const_add (2 - exp (-k)))).const_sub 1
  rw [hder.deriv]
  field_simp
  ring

/-- At y = 0 the wrong profile equals the second-pass head concentration 1 − (1 − k)(2 − e^(−k)). -/
theorem wrong_profile_has_correct_head_value (k head : ℝ) (hk : 0 < k) (ehead : head = 1 - (1 - k) * (2 - exp (-k))) :
    1 - (1 - k) * exp ((-k) * 0) * (2 - exp (-k) + k * 0) = head := by
  subst ehead
  norm_num

/-- At y = 0 the correct second-pass profile 1 − (1 − k)e^(−ky)(2 − e^(−k) + ky·e^(−k)) equals the head concentration 1 − (1 − k)(2 − e^(−k)). -/
theorem second_pass_profile_has_head_value (k head : ℝ) (hk : 0 < k) (ehead : head = 1 - (1 - k) * (2 - exp (-k))) :
    1 - (1 - k) * exp ((-k) * 0) * (2 - exp (-k) + k * 0 * exp (-k)) = head := by
  subst ehead
  norm_num

/-- For y > 0, the slope of the correct second-pass profile is k(1 − k)e^(−ky)[2(1 − e^(−k)) + ky·e^(−k)]. -/
theorem second_pass_profile_slope (k y : ℝ) (hk : 0 < k) (hy : 0 < y) :
    deriv (fun y ↦ 1 - (1 - k) * exp ((-k) * y) * (2 - exp (-k) + k * y * exp (-k))) y = k * (1 - k) * exp ((-k) * y) * (2 * (1 - exp (-k)) + k * y * exp (-k)) := by
  have hder : HasDerivAt (fun y ↦ 1 - (1 - k) * exp ((-k) * y) * (2 - exp (-k) + k * y * exp (-k))) _ y :=
    ((((hasDerivAt_id' _).const_mul (-k)).exp.const_mul (1 - k)).fun_mul ((((hasDerivAt_id' _).const_mul k).mul_const (exp (-k))).const_add (2 - exp (-k)))).const_sub 1
  rw [hder.deriv]
  ring

/-- The correct second-pass profile minus the wrong one equals Del = (1 − k)(1 − e^(−k))ky·e^(−ky). -/
theorem correct_minus_wrong_profile (k y Del c2 cw : ℝ) (hk : 0 < k) (hy : 0 < y)
    (eDel : Del = (1 - k) * (1 - exp (-k)) * k * y * exp ((-k) * y))
    (ec2 : c2 = 1 - (1 - k) * exp ((-k) * y) * (2 - exp (-k) + k * y * exp (-k)))
    (ecw : cw = 1 - (1 - k) * exp ((-k) * y) * (2 - exp (-k) + k * y)) :
    c2 - cw = Del := by
  subst ecw ec2 eDel
  ring

/-- The derivative of the error Del with respect to y vanishes at y = 1/k. -/
theorem profile_error_stationary_at_inverse_k (k : ℝ) (hk : 0 < k) :
    deriv (fun y ↦ (1 - k) * (1 - exp (-k)) * k * y * exp ((-k) * y)) (1 / k) = 0 := by
  have hder : HasDerivAt (fun y ↦ (1 - k) * (1 - exp (-k)) * k * y * exp ((-k) * y)) _ (1 / k) :=
    ((hasDerivAt_id' _).const_mul ((1 - k) * (1 - exp (-k)) * k)).fun_mul ((hasDerivAt_id' _).const_mul (-k)).exp
  rw [hder.deriv]
  field_simp
  ring

/-- For y > 0, the expression 2y/((y + 1)(y + 3)), which is the small-k form of the relative error Del/c2, has the derivative 2(3 − y²)/((y + 1)(y + 3))². -/
theorem small_k_relative_error_derivative (y : ℝ) (hy : 0 < y) :
    deriv (fun y ↦ 2 * y / ((y + 1) * (y + 3))) y = 2 * (3 - y ^ 2) / ((y + 1) * (y + 3)) ^ 2 := by
  have hder : HasDerivAt (fun y ↦ 2 * y / ((y + 1) * (y + 3))) _ y :=
    ((hasDerivAt_id' _).const_mul 2).fun_div (((hasDerivAt_id' _).add_const 1).fun_mul ((hasDerivAt_id' _).add_const 3)) (by positivity)
  rw [hder.deriv]
  ring

end TwoPassesOfZoneRefiningThe
